import Mathlib

/-!
# Composition selectivity of SiGe growth through a stagnant gas film

Silane and germane, dilute in hydrogen, cross a stagnant film of thickness L to a flat, growing SiGe surface. The state is steady, without gas-phase reactions. Each hydride crosses the film by Fickian diffusion alone, with constant coefficient DS (silane) or DG (germane). The surface consumes it at a rate equal to kS (silane) or kG (germane) times its concentration there, and each consumed molecule leaves its Si or Ge atom in the solid.

The selectivity Sel is the Ge/Si atomic ratio of the solid divided by the germane/silane concentration ratio of the bulk gas. thG is the germane concentration at the surface divided by that in the bulk gas. For a general transport geometry, the mass-transfer coefficients hS (silane) and hG (germane) are the flux toward the surface divided by the bulk-minus-surface concentration difference.
-/

open Real

namespace CompositionSelectivityOfSigeGrowthThrough

/-- The selectivity is a weighted mean of the rate-constant ratio kG/kS and the diffusion-coefficient ratio DG/DS. The weight of kG/kS is the relative surface concentration of germane, thG. -/
theorem selectivity_eq_weighted_mean (L kS kG DS DG Sel thG : ℝ) (hL : 0 < L) (hkS : 0 < kS) (hkG : 0 < kG) (hDS : 0 < DS)
    (hDG : 0 < DG) (eSel : Sel = (1 / kS + L / DS) / (1 / kG + L / DG))
    (ethG : thG = 1 / (1 + kG * L / DG)) :
    Sel = thG * kG / kS + (1 - thG) * DG / DS := by
  subst ethG eSel
  field_simp
  ring

/-- The derivative of the selectivity with respect to the film thickness L is the constant 1/(DS·kG) − 1/(DG·kS) divided by the square of 1/kG + L/DG. -/
theorem deriv_selectivity_wrt_film_thickness (L kS kG DS DG : ℝ) (hL : 0 < L) (hkS : 0 < kS) (hkG : 0 < kG) (hDS : 0 < DS)
    (hDG : 0 < DG) :
    deriv (fun L ↦ (1 / kS + L / DS) / (1 / kG + L / DG)) L = (1 / (DS * kG) - 1 / (DG * kS)) / (1 / kG + L / DG) ^ 2 := by
  have hder : HasDerivAt (fun L ↦ (1 / kS + L / DS) / (1 / kG + L / DG)) _ L :=
    (((hasDerivAt_id' _).div_const DS).const_add (1 / kS)).fun_div (((hasDerivAt_id' _).div_const DG).const_add (1 / kG)) (by positivity)
  rw [hder.deriv]
  ring

/-- At the film thickness DG/kG, the selectivity is the arithmetic mean of kG/kS and DG/DS. -/
theorem selectivity_at_germane_crossover_thickness (kS kG DS DG : ℝ) (hkS : 0 < kS) (hkG : 0 < kG) (hDS : 0 < DS) (hDG : 0 < DG) :
    (1 / kS + DG / kG / DS) / (1 / kG + DG / kG / DG) = (kG / kS + DG / DS) / 2 := by
  field_simp
  ring

/-- In terms of mass-transfer coefficients, the selectivity (1/kS + 1/hS)/(1/kG + 1/hG) equals the ratio hG/hS times (1 + hS/kS)/(1 + hG/kG). -/
theorem selectivity_eq_transfer_ratio_mul_correction (kS kG hS hG : ℝ) (hkS : 0 < kS) (hkG : 0 < kG) (hhS : 0 < hS) (hhG : 0 < hG) :
    (1 / kS + 1 / hS) / (1 / kG + 1 / hG) = hG / hS * (1 + hS / kS) / (1 + hG / kG) := by
  field_simp
  ring

end CompositionSelectivityOfSigeGrowthThrough
